import Mathlib

/-!
# Octahedron size and polyhedral volume ratio from the cell edges of an a⁻a⁻c⁺ tilted perovskite

A perovskite ABO₃ is modelled as a framework of rigid, regular, corner-sharing BO₆ octahedra with centre-to-corner (B–O) distance d, tilted in the Glazer pattern a⁻a⁻c⁺ (space group Pbnm). An octahedron is rotated first by the angle t about the b axis and then by the angle f about the c axis (both in radians). The orthorhombic cell edges a, b, c are called ao, bo, co. Corner sharing gives

ao = √8·d·cos t·cos f, bo = √8·d·cos f, co = 4·d·cos t,

and the theorems take these relations as hypotheses. The cell holds four formula units. In this model, 6(cos t·cos f)² − 1 is the ratio V_A/V_B of the mean volume of the twelve-oxygen polyhedron around an A atom to the volume of one octahedron.
-/

open Real

namespace OctahedronSizeAndPolyhedralVolumeRatio

/-- For positive t, f and d and nonzero ao, the centre-to-corner distance d of the octahedra equals bo·co/(4·ao). -/
theorem bond_length_from_cell_edges (t f d ao bo co : ℝ) (ht : 0 < t) (hf : 0 < f) (hd : 0 < d) (hne : 4 * ao ≠ 0)
    (eao : ao = √8 * d * cos t * cos f) (ebo : bo = √8 * d * cos f)
    (eco : co = 4 * d * cos t) :
    bo * co / (4 * ao) = d := by
  subst eco ebo eao
  grind

/-- For positive t, f and d and nonzero bo and co, the cell-edge expression 12·ao⁴/(bo²·co²) − 1 equals 6(cos t·cos f)² − 1, the model's expression for V_A/V_B in terms of the tilt angles. -/
theorem volume_ratio_expression_in_cell_edges_eq_expression_in_tilt_angles (t f d ao bo co : ℝ) (ht : 0 < t) (hf : 0 < f) (hd : 0 < d) (hne : bo ^ 2 * co ^ 2 ≠ 0)
    (eao : ao = √8 * d * cos t * cos f) (ebo : bo = √8 * d * cos f)
    (eco : co = 4 * d * cos t) :
    12 * ao ^ 4 / (bo ^ 2 * co ^ 2) - 1 = 6 * (cos t * cos f) ^ 2 - 1 := by
  subst eco ebo eao
  field_simp
  rw [Real.sq_sqrt (by positivity)]
  ring

end OctahedronSizeAndPolyhedralVolumeRatio
